import Mathlib

/-!
# Eigenvalues of transposition sums on Kotani spin functions

A Kotani function couples electron spins one at a time along a path of up and down steps (ħ = 1). The height after k steps is twice the spin of the first k electrons; at height h, their squared spin S₍ₖ₎² has eigenvalue h(h+2)/4. Let Xₖ be the sum of the spin transpositions of electron k with each earlier electron. Dirac's identity gives Xₖ = S₍ₖ₎² − S₍ₖ₋₁₎² + (k−1)/2 − 3/4, so a Kotani function is an eigenfunction of Xₖ, with eigenvalue xₖ. These facts are premises; the theorems verify the resulting algebra.

The symbol kk is the step (electron) number k, and hh is the height h before step k, twice the spin of the first k−1 electrons. Both are taken as positive reals. Steps k and k+1 form a valley if they go down then up, and a peak if up then down.
-/

open Real

namespace EigenvaluesOfTranspositionSumsOnKotani

/-- If step k goes up from height h to h+1, the expression for the eigenvalue xₖ simplifies to (k−1+h)/2. -/
theorem transposition_sum_eigenvalue_up_step (hh kk : ℝ) (hhh : 0 < hh) (hkk : 0 < kk) :
    ((hh + 1) * (hh + 3) - hh * (hh + 2)) / 4 + (kk - 1) / 2 - 3 / 4 = (kk - 1 + hh) / 2 := by
  ring

/-- If step k goes down from height h to h−1, the expression for the eigenvalue xₖ simplifies to (k−3−h)/2. -/
theorem transposition_sum_eigenvalue_down_step (hh kk : ℝ) (hhh : 0 < hh) (hkk : 0 < kk) :
    ((hh - 1) * (hh + 1) - hh * (hh + 2)) / 4 + (kk - 1) / 2 - 3 / 4 = (kk - 3 - hh) / 2 := by
  ring

/-- At a valley, where step k goes down from height h and step k+1 goes up from h−1, the difference xₖ₊₁ − xₖ equals h+1. -/
theorem eigenvalue_difference_at_valley (hh kk : ℝ) (hhh : 0 < hh) (hkk : 0 < kk) :
    (kk + hh - 1) / 2 - (kk - 3 - hh) / 2 = hh + 1 := by
  ring

/-- At a peak, where step k goes up from height h and step k+1 goes down from h+1, the difference xₖ₊₁ − xₖ equals −(h+1). -/
theorem eigenvalue_difference_at_peak (hh kk : ℝ) (hhh : 0 < hh) (hkk : 0 < kk) :
    (kk - 2 - (hh + 1)) / 2 - (kk - 1 + hh) / 2 = -(hh + 1) := by
  ring

end EigenvaluesOfTranspositionSumsOnKotani
